import Mathlib

/-!
# Dissolution of metal precipitates in a wafer with a getter on one face

A wafer of thickness L has one sealed face and a perfect getter on the other. Dissolved metal has constant diffusivity Dd; t is time. In the first two theorems, a is the solubility and b the initial number of precipitated atoms per wafer volume. Precipitates hold the dissolved density at a and vanish at a front at depth s. For a ≪ b, the dissolved density rises linearly from 0 at the getter to a at the front, and the leading-order clearing time is t₀ = b·L²/(2·Dd·a).

In the third theorem, a spherical precipitate of radius rr is surrounded by a steady diffusion field. There a is instead the undersaturation (solubility minus the dissolved density far away), x is the distance from the sphere's centre, and a·rr/x is the dissolved density in excess of its far value. All quantities are positive.
-/

open Real

namespace DissolutionOfMetalPrecipitatesInA

/-- The precipitate-free depth s = √(2·Dd·a·t/b) satisfies b·ds/dt = Dd·a/s. The rate per unit area at which the front releases precipitated atoms equals the flux that the linear profile carries towards the getter. -/
theorem sqrt_depth_satisfies_front_balance (t Dd a b : ℝ) (ht : 0 < t) (hDd : 0 < Dd) (ha : 0 < a) (hb : 0 < b) :
    b * deriv (fun t ↦ √(2 * Dd * a * t / b)) t = Dd * a / √(2 * Dd * a * t / b) := by
  have hder : HasDerivAt (fun t ↦ √(2 * Dd * a * t / b)) _ t :=
    (((hasDerivAt_id' _).const_mul (2 * Dd * a)).div_const b).sqrt (by positivity)
  rw [hder.deriv]
  field_simp

/-- The diffusion time L²/Dd divided by the leading-order clearing time t₀ = b·L²/(2·Dd·a) equals 2a/b, twice the ratio of the solubility to the initial precipitated density. -/
theorem diffusion_time_over_clearing_time_eq_twice_solubility_ratio (Dd a b L : ℝ) (hDd : 0 < Dd) (ha : 0 < a) (hb : 0 < b) (hL : 0 < L) :
    L ^ 2 / (Dd * (b * L ^ 2 / (2 * Dd * a))) = 2 * a / b := by
  field_simp

/-- For the excess density a·rr/x around a precipitate of radius rr at undersaturation a, the outward diffusive flux times the area 4π·x² equals 4π·Dd·rr·a, independent of the distance x. -/
theorem emission_rate_of_dissolving_sphere (x Dd a rr : ℝ) (hx : 0 < x) (hDd : 0 < Dd) (ha : 0 < a) (hrr : 0 < rr) :
    (-4) * π * x ^ 2 * Dd * deriv (fun x ↦ a * rr / x) x = 4 * π * Dd * rr * a := by
  have hder : HasDerivAt (fun x ↦ a * rr / x) _ x :=
    (hasDerivAt_const _ (a * rr)).fun_div (hasDerivAt_id' _) (by positivity)
  rw [hder.deriv]
  field_simp
  ring

end DissolutionOfMetalPrecipitatesInA
